import Mathlib

/-!
# Leg leakage and node droop in a domino OR gate

In a domino OR gate, a dynamic node precharged to the supply voltage is connected to ground through parallel n-channel transistors, the legs. A p-channel keeper connects the node to the supply.

In the first theorem, a leg below threshold carries the current b · exp((v − th)/s). Here v is its gate voltage, th the threshold voltage, b the current this law gives at threshold, and s the slope factor times the thermal voltage kT/q.

In the second theorem, u is the droop, the node's voltage drop below the supply at time t after evaluation starts. The node has capacitance c, and the legs draw the constant total current A. The keeper current rises linearly with the droop and reaches its largest value K at the droop s; the theorem concerns this linear range.
-/

open Real

namespace LegLeakageAndNodeDroopIn

/-- For the exponential leakage law, the derivative of the logarithm of the leg current with respect to gate voltage is 1/s. -/
theorem log_subthreshold_current_slope (v th s b : ℝ) (hv : 0 < v) (hth : 0 < th) (hs : 0 < s) (hb : 0 < b) :
    deriv (fun v ↦ log (b * exp ((v - th) / s))) v = 1 / s := by
  have hder : HasDerivAt (fun v ↦ log (b * exp ((v - th) / s))) _ v :=
    ((((hasDerivAt_id' _).sub_const th).div_const s).exp.const_mul b).log (by positivity)
  rw [hder.deriv]
  field_simp

/-- The droop u = (A s/K)(1 − exp(−K t/(c s))) satisfies the node's charge balance with a linear keeper: c · du/dt equals the leg current A minus the keeper current K u/s. -/
theorem droop_satisfies_linear_keeper_equation (s A K c t u : ℝ) (hs : 0 < s) (hA : 0 < A) (hK : 0 < K) (hc : 0 < c) (ht : 0 < t)
    (eu : u = A * s / K * (1 - exp ((-K) * t / (c * s)))) :
    c * deriv (fun t ↦ A * s / K * (1 - exp ((-K) * t / (c * s)))) t = A - K * u / s := by
  subst eu
  have hder : HasDerivAt (fun t ↦ A * s / K * (1 - exp ((-K) * t / (c * s)))) _ t :=
    ((((hasDerivAt_id' _).const_mul (-K)).div_const (c * s)).exp.const_sub 1).const_mul (A * s / K)
  rw [hder.deriv]
  field_simp
  ring

end LegLeakageAndNodeDroopIn
